import Mathlib

/-!
# Normal lattice constant of a coherent cubic film on a (001) substrate

A laterally extended, uniformly strained cubic film lies coherently on a thick, unstrained (001) substrate, with the cube edges of the two aligned. The top surface of the film is free of force, and linear elasticity holds. The relaxed lattice constant of the film is aF, and the lattice constant of the substrate is aS. The ratio r = C₁₂/C₁₁ of the film's elastic constants is positive and stays fixed. Under these premises the lattice constant of the film along its normal is aF + 2r(aF − aS).

The lengths d and g are increases of aF and aS. The linear thermal expansion coefficients of the relaxed film and of the substrate are tf and ts; per unit of temperature rise, aF grows by aF·tf and aS by aS·ts.
-/

open Real

namespace NormalLatticeConstantOfACoherent

/-- When the relaxed lattice constant of the film grows by d and that of the substrate by g, the normal lattice constant of the film changes by (1 + 2r)d − 2rg. -/
theorem normal_lattice_constant_change (aF aS r d g : ℝ) (haF : 0 < aF) (haS : 0 < aS) (hr : 0 < r) (hd : 0 < d) (hg : 0 < g) :
    aF + d + 2 * r * (aF + d - aS - g) - (aF + 2 * r * (aF - aS)) = (1 + 2 * r) * d - 2 * r * g := by
  ring

/-- The change of the normal lattice constant per unit of temperature rise, (1 + 2r)·aF·tf − 2r·aS·ts, equals tf times the normal lattice constant minus the mismatch term 2r·aS·(ts − tf). -/
theorem normal_thermal_expansion_eq_free_expansion_sub_mismatch (aF aS r tf ts : ℝ) (haF : 0 < aF) (haS : 0 < aS) (hr : 0 < r) (htf : 0 < tf)
    (hts : 0 < ts) :
    (1 + 2 * r) * aF * tf - 2 * r * aS * ts = tf * (aF + 2 * r * (aF - aS)) - 2 * r * aS * (ts - tf) := by
  ring

end NormalLatticeConstantOfACoherent
